import Mathlib

/-!
# Cauchy–Riemann equations for the map onto the vacuum above a trochoidal electrode

An electrode of alternating Au and Al stripes has a surface relief of period L along x; z points into the vacuum. The vacuum holds no charge, so the local vacuum level obeys Laplace's equation. For a trochoidal surface, this problem is reduced to that of a flat surface by the map x + iz = s + ia·exp(iks), with s = u + iv and v ≥ 0. Here k = 2π/L is the wavenumber, a is half the crest-to-trough height, and u and v are the coordinates in which the surface is the line v = 0. In components,

x(u,v) = u − a·exp(−kv)·sin(ku),
z(u,v) = v + a·exp(−kv)·cos(ku),

with z measured from midway between crest and trough. The theorems verify the two Cauchy–Riemann equations for these components, taking k, a, u and v positive.
-/

open Real

namespace CauchyRiemannEquationsForTheMap

/-- For positive k, a, u and v, the components of the trochoid map satisfy the first Cauchy–Riemann equation, ∂x/∂u = ∂z/∂v. -/
theorem trochoid_map_dx_du_eq_dz_dv (k a u v : ℝ) (hk : 0 < k) (ha : 0 < a) (hu : 0 < u) (hv : 0 < v) :
    deriv (fun u ↦ u - a * exp ((-k) * v) * sin (k * u)) u = deriv (fun v ↦ v + a * exp ((-k) * v) * cos (k * u)) v := by
  have hder1 : HasDerivAt (fun u ↦ u - a * exp ((-k) * v) * sin (k * u)) _ u :=
    (hasDerivAt_id' _).fun_sub (((hasDerivAt_id' _).const_mul k).sin.const_mul (a * exp ((-k) * v)))
  have hder2 : HasDerivAt (fun v ↦ v + a * exp ((-k) * v) * cos (k * u)) _ v :=
    (hasDerivAt_id' _).fun_add ((((hasDerivAt_id' _).const_mul (-k)).exp.const_mul a).mul_const (cos (k * u)))
  rw [hder1.deriv, hder2.deriv]
  ring

/-- For positive k, a, u and v, the components of the trochoid map satisfy the second Cauchy–Riemann equation, ∂x/∂v = −∂z/∂u. -/
theorem trochoid_map_dx_dv_eq_neg_dz_du (k a u v : ℝ) (hk : 0 < k) (ha : 0 < a) (hu : 0 < u) (hv : 0 < v) :
    deriv (fun v ↦ u - a * exp ((-k) * v) * sin (k * u)) v = -deriv (fun u ↦ v + a * exp ((-k) * v) * cos (k * u)) u := by
  have hder1 : HasDerivAt (fun v ↦ u - a * exp ((-k) * v) * sin (k * u)) _ v :=
    ((((hasDerivAt_id' _).const_mul (-k)).exp.const_mul a).mul_const (sin (k * u))).const_sub u
  have hder2 : HasDerivAt (fun u ↦ v + a * exp ((-k) * v) * cos (k * u)) _ u :=
    (((hasDerivAt_id' _).const_mul k).cos.const_mul (a * exp ((-k) * v))).const_add v
  rw [hder1.deriv, hder2.deriv]
  ring

end CauchyRiemannEquationsForTheMap
